import Mathlib

/-!
# Permeability, resonance and quality factor of a magnetic thin film

A single-domain, unbiased film (saturation magnetization M_s, in-plane anisotropy field H_k) is driven by a small hard-axis field h. The demagnetizing field is normal to the film; eddy currents, displacement currents and exchange are neglected. The susceptibility χ′−jχ″ from the linearized Landau-Lifshitz-Gilbert equation is taken as given.

Fields are expressed as frequencies using Γ=γμ₀/(2π), with gyromagnetic ratio γ: xK=ΓH_k, xM=ΓM_s, xh=Γh, xZ=xK+xM. The unit magnetization has hard-axis component y and normal component z. xf is the signal frequency, xa the Gilbert damping constant, and xs=μ_s−1=xM/xK the static susceptibility. The undamped resonance frequency is f_FMR=√(xK·xZ).

cpS is χ′ and cqS is χ″. DS and GS are the real and imaginary parts of the susceptibility's complex denominator. NumQ and DenQ are the numerator and denominator of the quality factor χ′/χ″.
-/

open Real

namespace PermeabilityResonanceAndQualityFactorOf

/-- For positive tilts y and z, minus the derivative with respect to y of the sum of anisotropy, demagnetizing and signal-field energies, in frequency units, is xh − xK·y. This is Γ times the hard-axis effective field h − H_k·y. -/
theorem hard_axis_effective_field (xK xM xh y z : ℝ) (hxK : 0 < xK) (hxM : 0 < xM) (hxh : 0 < xh) (hy : 0 < y) (hz : 0 < z) :
    -deriv (fun y ↦ xK * (y ^ 2 + z ^ 2) / 2 + xM * z ^ 2 / 2 - xh * y) y = xh - xK * y := by
  have hder : HasDerivAt (fun y ↦ xK * (y ^ 2 + z ^ 2) / 2 + xM * z ^ 2 / 2 - xh * y) _ y :=
    ((((((hasDerivAt_id' _).fun_pow 2).add_const (z ^ 2)).const_mul xK).div_const 2).add_const (xM * z ^ 2 / 2)).fun_sub ((hasDerivAt_id' _).const_mul xh)
  rw [hder.deriv]
  ring

/-- For positive static susceptibility xs, the expression √(1 + xs)/xs for the ratio f_FMR/xM has the derivative −(xs + 2)/(2√(1 + xs)·xs²) with respect to xs. -/
theorem deriv_resonance_ratio_wrt_static_susceptibility (xs : ℝ) (hxs : 0 < xs) :
    deriv (fun xs ↦ √(1 + xs) / xs) xs = (-(xs + 2)) / (2 * √(1 + xs) * xs ^ 2) := by
  have hder : HasDerivAt (fun xs ↦ √(1 + xs) / xs) _ xs :=
    (((hasDerivAt_id' _).const_add 1).sqrt (by positivity)).fun_div (hasDerivAt_id' _) (by positivity)
  rw [hder.deriv]
  field_simp
  rw [Real.sq_sqrt (by positivity)]
  ring

/-- The expression xK·xZ²/(xZ − xa²·xK) for the squared frequency at which χ′ vanishes equals f_FMR²/(1 − xa²/μ_s), where f_FMR² = xK·xZ and μ_s = 1 + xM/xK. -/
theorem zero_crossing_frequency_sq_in_terms_of_resonance (xK xM xa xZ : ℝ) (hxK : 0 < xK) (hxM : 0 < xM) (hxa : 0 < xa)
    (hne : xZ - xa ^ 2 * xK ≠ 0) (hne1 : 1 - xa ^ 2 / (1 + xM / xK) ≠ 0) (exZ : xZ = xK + xM) :
    xK * xZ ^ 2 / (xZ - xa ^ 2 * xK) = xK * xZ / (1 - xa ^ 2 / (1 + xM / xK)) := by
  subst exZ
  field_simp

/-- The quality factor χ′/χ″ of the damped film equals xK − xf²/xZ + xa²·xf²·xK/xZ² divided by xa·xf·(1 + (1 + xa²)·xf²/xZ²). -/
theorem quality_factor_closed_form (xK xM xf xa xZ DenQ NumQ DS GS cpS cqS : ℝ) (hxK : 0 < xK) (hxM : 0 < xM) (hxf : 0 < xf)
    (hxa : 0 < xa) (hne : DS ^ 2 + GS ^ 2 ≠ 0) (hne1 : cqS ≠ 0) (exZ : xZ = xK + xM)
    (eDenQ : DenQ = xa * xf * (1 + (1 + xa ^ 2) * xf ^ 2 / xZ ^ 2))
    (eNumQ : NumQ = xK - xf ^ 2 / xZ + xa ^ 2 * xf ^ 2 * xK / xZ ^ 2)
    (eDS : DS = xK * xZ - (1 + xa ^ 2) * xf ^ 2) (eGS : GS = xa * xf * (xK + xZ))
    (ecpS : cpS = xM * (xK * xZ ^ 2 - xf ^ 2 * (xZ - xa ^ 2 * xK)) / (DS ^ 2 + GS ^ 2))
    (ecqS : cqS = xa * xf * xM * (xZ ^ 2 + (1 + xa ^ 2) * xf ^ 2) / (DS ^ 2 + GS ^ 2)) :
    cpS / cqS = NumQ / DenQ := by
  subst ecqS ecpS eGS eDS eNumQ eDenQ exZ
  field_simp
  ring

/-- At fixed signal frequency, saturation magnetization and damping, with xZ = xK + xM varying along with xK, the derivative of the quality factor's numerator with respect to xK is 1 + (xf²/xZ²)·(1 + xa²·(1 − 2·xK/xZ)). -/
theorem deriv_quality_factor_numerator_wrt_anisotropy (xK xM xf xa xZ : ℝ) (hxK : 0 < xK) (hxM : 0 < xM) (hxf : 0 < xf) (hxa : 0 < xa)
    (exZ : xZ = xK + xM) :
    deriv (fun xK ↦ xK - xf ^ 2 / (xK + xM) + xa ^ 2 * xf ^ 2 * xK / (xK + xM) ^ 2) xK = 1 + xf ^ 2 / xZ ^ 2 * (1 + xa ^ 2 * (1 - 2 * xK / xZ)) := by
  subst exZ
  have hder : HasDerivAt (fun xK ↦ xK - xf ^ 2 / (xK + xM) + xa ^ 2 * xf ^ 2 * xK / (xK + xM) ^ 2) _ xK :=
    ((hasDerivAt_id' _).fun_sub ((hasDerivAt_const _ (xf ^ 2)).fun_div ((hasDerivAt_id' _).add_const xM) (by positivity))).fun_add (((hasDerivAt_id' _).const_mul (xa ^ 2 * xf ^ 2)).fun_div (((hasDerivAt_id' _).add_const xM).fun_pow 2) (by positivity))
  rw [hder.deriv]
  field_simp
  ring

end PermeabilityResonanceAndQualityFactorOf
